import Mathlib

/-!
# Parabolic growth of a silicide layer and two identities for a temperature ramp

A single silicide phase MSiₙ grows between silicon and a metal M, neither of which runs out. Only silicon moves. Its flux is uniform across the layer, and it reacts at once at the metal side. The interfaces hold its concentration at fixed values differing by dc. Dm is the diffusion coefficient of silicon, Om the silicide volume per formula unit, n the number of silicon atoms per formula unit, xi the starting thickness, and xg the thickness after time t at constant temperature. All are positive.

For an Arrhenius rate constant and a linear temperature ramp to the peak Tp, the growth in squared thickness reduces to an integral with the weight 1/(1 + z)², where z = Tp/T − 1 is positive at temperatures T below the peak. Two polynomial identities serve to bound this weight.
-/

open Real

namespace ParabolicGrowthOfASilicideLayer

/-- At constant temperature, the thickness xg = √(xi² + 2·Om·Dm·dc·t/n) has a time derivative equal to Om/n, the silicide volume per silicon atom, times the silicon flux Dm·dc/xg. -/
theorem parabolic_thickness_satisfies_growth_equation (Om Dm dc n t xi xg : ℝ) (hOm : 0 < Om) (hDm : 0 < Dm) (hdc : 0 < dc) (hn : 0 < n)
    (ht : 0 < t) (hxi : 0 < xi) (exg : xg = √(xi ^ 2 + 2 * Om * Dm * dc * t / n)) :
    deriv (fun t ↦ √(xi ^ 2 + 2 * Om * Dm * dc * t / n)) t = Om / n * (Dm * dc / xg) := by
  subst exg
  have hder : HasDerivAt (fun t ↦ √(xi ^ 2 + 2 * Om * Dm * dc * t / n)) _ t :=
    ((((hasDerivAt_id' _).const_mul (2 * Om * Dm * dc)).div_const n).const_add (xi ^ 2)).sqrt (by positivity)
  rw [hder.deriv]
  ring

/-- The linear approximation 1 − 2z of the ramp weight, multiplied by (1 + z)², equals 1 − 3z² − 2z³. -/
theorem ramp_weight_linear_approximation_identity (z : ℝ) (hz : 0 < z) :
    (1 + z) ^ 2 * (1 - 2 * z) = 1 - 3 * z ^ 2 - 2 * z ^ 3 := by
  ring

/-- The quadratic approximation 1 − 2z + 3z² of the ramp weight, multiplied by (1 + z)², equals 1 + 4z³ + 3z⁴. -/
theorem ramp_weight_quadratic_approximation_identity (z : ℝ) (hz : 0 < z) :
    (1 + z) ^ 2 * (1 - 2 * z + 3 * z ^ 2) = 1 + 4 * z ^ 3 + 3 * z ^ 4 := by
  ring

end ParabolicGrowthOfASilicideLayer
